import Mathlib

/-!
# First-order transitions and tricritical pressure of a compressible ferroelectric

An isotropic ferroelectric with polarisation P has bulk modulus Ks, shear modulus mus, longitudinal modulus Ms and 1/ks = 1/Ks − 1/Ms (kp is ks as a free parameter). The pressure is pp. Volume strain e couples through the energy density g·e·P²; phi and psi are the volume averages of P² and P⁴.

The reference solid lacks the infinite-range interaction left by eliminating strain. Its Landau energy contains al·(T − T_c)·P²/2 + b·P⁴/4, and tp = dT_c/d ln V, so g² = (al·tp/2)².

With a negative quartic term the energy is af·P²/2 − be·P⁴/4 + c·P⁶/6, and Pf is a value of P².

u1 to u4 are T_c divided by the specific-heat jump at constant pressure, at pressures 0, 1, 2, 3 in arbitrary units. Their unweighted fitted line has slope ls and reaches −xx at pressure pis.
-/

open Real

namespace FirstOrderTransitionsAndTricriticalPressure

/-- With the uniform volume strain equal to −(pp + g·phi)/Ks, the uniform energy and the finite-wavevector contribution add up to a constant, a term linear in phi, a local term in psi and the infinite-range term −g²·phi²/(2·ks). -/
theorem energy_after_strain_elimination (Ks mus g phi psi pp Ms ks : ℝ) (hKs : 0 < Ks) (hmus : 0 < mus) (hg : 0 < g)
    (hphi : 0 < phi) (hpsi : 0 < psi) (hpp : 0 < pp) (hne : 1 / Ks - 1 / Ms ≠ 0)
    (hne1 : 2 * ks ≠ 0) (eMs : Ms = Ks + 4 * mus / 3) (eks : ks = 1 / (1 / Ks - 1 / Ms)) :
    Ks * ((-(pp + g * phi)) / Ks) ^ 2 / 2 + pp * ((-(pp + g * phi)) / Ks) + g * ((-(pp + g * phi)) / Ks) * phi - g ^ 2 * (psi - phi ^ 2) / (2 * Ms) = (-pp ^ 2) / (2 * Ks) - g * pp * phi / Ks - g ^ 2 * psi / (2 * Ms) - g ^ 2 * phi ^ 2 / (2 * ks) := by
  subst eks eMs
  field_simp
  ring

/-- Lowering the quartic coefficient b by 2g²/kp, with g² = (al·tp/2)², lowers the scaled coefficient 2b/al² by tp²/kp. -/
theorem scaled_quartic_coefficient_with_infinite_range_term (al b tp kp : ℝ) (hal : 0 < al) (hb : 0 < b) (htp : 0 < tp) (hkp : 0 < kp) :
    2 * (b - 2 * (al * tp / 2) ^ 2 / kp) / al ^ 2 = 2 * b / al ^ 2 - tp ^ 2 / kp := by
  field_simp

/-- Raising the quartic coefficient b by 2g²/Ms, as holding the total volume fixed does for uniform P, raises the scaled coefficient 2b/al² by tp²/Ms. -/
theorem scaled_quartic_coefficient_at_fixed_volume (Ks mus al b tp Ms : ℝ) (hKs : 0 < Ks) (hmus : 0 < mus) (hal : 0 < al) (hb : 0 < b)
    (htp : 0 < tp) (eMs : Ms = Ks + 4 * mus / 3) :
    2 * (b + 2 * (al * tp / 2) ^ 2 / Ms) / al ^ 2 = 2 * b / al ^ 2 + tp ^ 2 / Ms := by
  subst eMs
  field_simp

/-- Adding the fixed-volume term tp²/Ms to the threshold value tp²/ks gives tp²/Ks. -/
theorem fixed_volume_threshold_contains_bulk_modulus (Ks mus tp Ms ks : ℝ) (hKs : 0 < Ks) (hmus : 0 < mus) (htp : 0 < tp)
    (hne : 1 / Ks - 1 / Ms ≠ 0) (hne1 : ks ≠ 0) (eMs : Ms = Ks + 4 * mus / 3)
    (eks : ks = 1 / (1 / Ks - 1 / Ms)) :
    tp ^ 2 / ks + tp ^ 2 / Ms = tp ^ 2 / Ks := by
  subst eks eMs
  field_simp
  ring

/-- At af = be·Pf/4, the state with P² = Pf = 3·be/(4·c) has zero Landau energy, the same as the state P = 0. -/
theorem polar_state_has_energy_of_unpolarised_state (c be Pf af : ℝ) (hc : 0 < c) (hbe : 0 < be) (ePf : Pf = 3 * be / (4 * c))
    (eaf : af = be * Pf / 4) :
    af * Pf / 2 - be * Pf ^ 2 / 4 + c * Pf ^ 3 / 6 = 0 := by
  subst eaf ePf
  field_simp
  ring

/-- At af = be·Pf/4, the state with P² = Pf = 3·be/(4·c) satisfies the stationarity condition of the Landau energy for nonzero P. -/
theorem polar_state_is_stationary_at_equal_energy (c be Pf af : ℝ) (hc : 0 < c) (hbe : 0 < be) (ePf : Pf = 3 * be / (4 * c))
    (eaf : af = be * Pf / 4) :
    af - be * Pf + c * Pf ^ 2 = 0 := by
  subst eaf ePf
  field_simp
  ring

/-- At fixed bulk modulus, the derivative of ln ks with respect to ln mus is −Ks/Ms. -/
theorem log_log_derivative_of_ks_wrt_shear_modulus (Ks mus Ms ks : ℝ) (hKs : 0 < Ks) (hmus : 0 < mus) (hne : 1 / Ks - 1 / Ms ≠ 0)
    (hne1 : ks ≠ 0) (hne2 : 1 / Ks - 1 / (Ks + 4 * mus / 3) ≠ 0)
    (eMs : Ms = Ks + 4 * mus / 3) (eks : ks = 1 / (1 / Ks - 1 / Ms)) :
    mus * deriv (fun mus ↦ 1 / (1 / Ks - 1 / (Ks + 4 * mus / 3))) mus / ks = (-Ks) / Ms := by
  subst eks eMs
  have hder : HasDerivAt (fun mus ↦ 1 / (1 / Ks - 1 / (Ks + 4 * mus / 3))) _ mus :=
    (hasDerivAt_const _ 1).fun_div (((hasDerivAt_const _ 1).fun_div ((((hasDerivAt_id' _).const_mul 4).div_const 3).const_add Ks) (by positivity)).const_sub (1 / Ks)) hne2
  rw [hder.deriv]
  field_simp
  ring

/-- The derivative of the extrapolated pressure pis with respect to the first reading u1, with the other readings and xx held fixed, is −(1/4 + (pis − 3/2)·(−3/2)/5)/ls. -/
theorem sensitivity_of_extrapolated_pressure_to_first_reading (u1 u2 u3 u4 xx ls pis : ℝ) (hu1 : 0 < u1) (hu2 : 0 < u2) (hu3 : 0 < u3) (hu4 : 0 < u4)
    (hxx : 0 < xx) (hne : ls ≠ 0)
    (hne1 : ((-3) * u1 / 2 - u2 / 2 + u3 / 2 + 3 * u4 / 2) / 5 ≠ 0)
    (els : ls = ((-3) * u1 / 2 - u2 / 2 + u3 / 2 + 3 * u4 / 2) / 5)
    (epis : pis = 3 / 2 - ((u1 + u2 + u3 + u4) / 4 + xx) / ls) :
    deriv (fun u1 ↦ 3 / 2 - ((u1 + u2 + u3 + u4) / 4 + xx) / (((-3) * u1 / 2 - u2 / 2 + u3 / 2 + 3 * u4 / 2) / 5)) u1 = (-(1 / 4 + (pis - 3 / 2) * ((-3) / 2) / 5)) / ls := by
  subst epis els
  have hder : HasDerivAt (fun u1 ↦ 3 / 2 - ((u1 + u2 + u3 + u4) / 4 + xx) / (((-3) * u1 / 2 - u2 / 2 + u3 / 2 + 3 * u4 / 2) / 5)) _ u1 :=
    (((((((hasDerivAt_id' _).add_const u2).add_const u3).add_const u4).div_const 4).add_const xx).fun_div (((((((hasDerivAt_id' _).const_mul (-3)).div_const 2).sub_const (u2 / 2)).add_const (u3 / 2)).add_const (3 * u4 / 2)).div_const 5) hne1).const_sub (3 / 2)
  rw [hder.deriv]
  grind

end FirstOrderTransitionsAndTricriticalPressure
